import Mathlib

/-!
# Finite-size correction to the electron–electron energy from the structure factor

A periodic cubic cell of volume vol holds n electrons. Their structure factor S(k) starts as a coefficient times k² at small wave number k. The premise, in Hartree atomic units, is that the leading finite-size correction to the electron–electron energy per electron is 2π times this coefficient, divided by the cell volume.

To find the coefficient from data, S is modelled as p·k² + q·k⁴ along a cube axis. The values s1, s2, s3 of S belong to the squared wave numbers u1, u2, u3.

For a crystal with cubic lattice constant ell, the cell has side 3·ell, and the wave numbers along the axis are k = 2πj/(3·ell) with integer j. Here w is the coefficient of j² in S, so the coefficient of k² is w·(3·ell/(2π))². All the named quantities are taken to be positive, including q.
-/

open Real

namespace FiniteSizeCorrectionToTheElectron

/-- If the coefficient of k² has the electron-gas value 1/(2ω_p), with the plasma frequency ω_p = √(4πn/vol), the correction per electron equals ω_p/(4n). -/
theorem electron_gas_correction_eq_plasma_frequency_div_four_n (n vol : ℝ) (hn : 0 < n) (hvol : 0 < vol) :
    2 * π / vol / (2 * √(4 * π * n / vol)) = √(4 * π * n / vol) / (4 * n) := by
  grind

/-- The derivative of the sum of squared residuals with respect to p, the coefficient of k², is twice the difference between the two sides of the first normal equation of the least-squares fit. -/
theorem deriv_sum_sq_residuals_wrt_quadratic_coeff (u1 u2 u3 s1 s2 s3 p q : ℝ) (hu1 : 0 < u1) (hu2 : 0 < u2) (hu3 : 0 < u3) (hs1 : 0 < s1)
    (hs2 : 0 < s2) (hs3 : 0 < s3) (hp : 0 < p) (hq : 0 < q) :
    deriv (fun p ↦ (s1 - p * u1 - q * u1 ^ 2) ^ 2 + (s2 - p * u2 - q * u2 ^ 2) ^ 2 + (s3 - p * u3 - q * u3 ^ 2) ^ 2) p = 2 * (p * (u1 ^ 2 + u2 ^ 2 + u3 ^ 2) + q * (u1 ^ 3 + u2 ^ 3 + u3 ^ 3) - (u1 * s1 + u2 * s2 + u3 * s3)) := by
  have hder : HasDerivAt (fun p ↦ (s1 - p * u1 - q * u1 ^ 2) ^ 2 + (s2 - p * u2 - q * u2 ^ 2) ^ 2 + (s3 - p * u3 - q * u3 ^ 2) ^ 2) _ p :=
    ((((((hasDerivAt_id' _).mul_const u1).const_sub s1).sub_const (q * u1 ^ 2)).fun_pow 2).fun_add (((((hasDerivAt_id' _).mul_const u2).const_sub s2).sub_const (q * u2 ^ 2)).fun_pow 2)).fun_add (((((hasDerivAt_id' _).mul_const u3).const_sub s3).sub_const (q * u3 ^ 2)).fun_pow 2)
  rw [hder.deriv]
  ring

/-- For the cell of side 3·ell, the correction per electron, written with the coefficient w of j², equals w/(6π·ell). -/
theorem correction_eq_w_div_six_pi_lattice_constant (ell w : ℝ) (hell : 0 < ell) (hw : 0 < w) :
    2 * π * w * (3 * ell / (2 * π)) ^ 2 / (3 * ell) ^ 3 = w / (6 * π * ell) := by
  field_simp
  ring

end FiniteSizeCorrectionToTheElectron
